import Mathlib

/-!
# Ring-free damping with an RC snubber: the discriminant and the threshold Cs = 8C

A voltage step drives an inductance L in series with two parallel branches: a device capacitance C, and a snubber resistor Rs in series with a capacitor Cs. All elements are constant and positive, and Rs is the only resistance. The circuit is ring-free when all three poles s are real. With x = s√(LC), k = Cs/C (also written kk) and τ = RsCs/√(LC) (written tt), the poles are the zeros of P(x) = (1 + τx)(x² + 1) + kx². Putting y = 1/x gives the cubic y³ + τy² + (1 + k)y + τ. Its roots, when real, are −t1, −t2, −t3r, so t1, t2, t3r are the poles' time constants in units of √(LC). Vieta's relations are taken as premises: their sum and product both equal τ, and their pairwise products sum to 1 + k.
-/

open Real

namespace RingFreeDampingWithAnRc

/-- Let t1 and t2 be positive with t1·t2 ≠ 1, and let t3r, kk and tt be fixed by Vieta's relations. Then the squared product of the pairwise differences of t1, t2 and t3r, the discriminant of the cubic, equals Δ = −4τ⁴ + (k² + 20k − 8)τ² − 4(1 + k)³ with τ = tt and k = kk. -/
theorem discriminant_from_time_constants (t1 t2 t3r kk tt : ℝ) (ht1 : 0 < t1) (ht2 : 0 < t2) (hne : t1 * t2 - 1 ≠ 0)
    (et3r : t3r = (t1 + t2) / (t1 * t2 - 1)) (ekk : kk = t1 * t2 + t2 * t3r + t3r * t1 - 1)
    (ett : tt = t1 + t2 + t3r) :
    ((t1 - t2) * (t2 - t3r) * (t3r - t1)) ^ 2 = (-4) * tt ^ 4 + (kk ^ 2 + 20 * kk - 8) * tt ^ 2 - 4 * (1 + kk) ^ 3 := by
  subst ett ekk et3r
  field_simp
  ring

/-- For a positive capacitance ratio k, the discriminant of Δ as a quadratic in τ², namely (k² + 20k − 8)² − 64(1 + k)³, equals k(k − 8)³. -/
theorem discriminant_in_tau_squared_factors (k : ℝ) (hk : 0 < k) :
    (k ^ 2 + 20 * k - 8) ^ 2 - 64 * (1 + k) ^ 3 = k * (k - 8) ^ 3 := by
  ring

/-- At k = 8 and τ = 3√3, the characteristic polynomial P(x) equals the perfect cube 3√3 (x + 1/√3)³ for every positive x. -/
theorem characteristic_polynomial_is_cube_at_threshold (x : ℝ) (hx : 0 < x) :
    (1 + 3 * √3 * x) * (x ^ 2 + 1) + 8 * x ^ 2 = 3 * √3 * (x + 1 / √3) ^ 3 := by
  grind

end RingFreeDampingWithAnRc
